import Mathlib

/-!
# Drift of oxygen atoms toward an edge dislocation in silicon

An oxygen atom in silicon drifts in the field of a straight, rigid edge dislocation; diffusion down concentration gradients is neglected. In the plane normal to the line, rr is the distance from the core and th the angle from the glide plane. The interaction energy is U = As·sin(th)/rr, with interaction strength As > 0. By the Einstein relation the mobility is Ds/(ks·Ts), where Ds is the oxygen diffusivity, ks Boltzmann's constant and Ts the absolute temperature. The drift velocity is −(Ds/(ks·Ts))·∇U. The coefficient bt stands for As·Ds/(ks·Ts). The drift paths are circles rr = Rr·cos(th) through the core, with diameter Rr.
-/

open Real

namespace DriftOfOxygenAtomsTowardAn

/-- The radial drift velocity, −(Ds/(ks·Ts))·∂U/∂rr, equals (As·Ds/(ks·Ts))·sin(th)/rr². -/
theorem radial_drift_velocity (rr As Ds ks Ts th : ℝ) (hrr : 0 < rr) (hAs : 0 < As) (hDs : 0 < Ds) (hks : 0 < ks)
    (hTs : 0 < Ts) :
    (-(Ds / (ks * Ts))) * deriv (fun rr ↦ As * sin th / rr) rr = As * Ds / (ks * Ts) * sin th / rr ^ 2 := by
  have hder : HasDerivAt (fun rr ↦ As * sin th / rr) _ rr :=
    (hasDerivAt_const _ (As * sin th)).fun_div (hasDerivAt_id' _) (by positivity)
  rw [hder.deriv]
  ring

/-- The tangential drift velocity, −(Ds/(ks·Ts))·(∂U/∂th)/rr, equals −(As·Ds/(ks·Ts))·cos(th)/rr². -/
theorem tangential_drift_velocity (rr As Ds ks Ts th : ℝ) (hrr : 0 < rr) (hAs : 0 < As) (hDs : 0 < Ds) (hks : 0 < ks)
    (hTs : 0 < Ts) :
    (-(Ds / (ks * Ts))) * deriv (fun th ↦ As * sin th / rr) th / rr = (-(As * Ds / (ks * Ts))) * cos th / rr ^ 2 := by
  have hder : HasDerivAt (fun th ↦ As * sin th / rr) _ th :=
    ((hasDerivAt_id' _).sin.const_mul As).div_const rr
  rw [hder.deriv]
  ring

/-- On the circle rr = Rr·cos(th), where cos(th) ≠ 0, the derivative of rr with respect to th times the angular rate −bt/(Rr³·cos²(th)) equals the radial drift velocity bt·sin(th)/rr². -/
theorem angular_rate_on_circle_gives_radial_drift_velocity (Rr bt th : ℝ) (hRr : 0 < Rr) (hbt : 0 < bt) (hne : Rr ^ 3 * (cos th) ^ 2 ≠ 0)
    (hne1 : (Rr * cos th) ^ 2 ≠ 0) :
    deriv (fun th ↦ Rr * cos th) th * ((-bt) / (Rr ^ 3 * (cos th) ^ 2)) = bt * sin th / (Rr * cos th) ^ 2 := by
  have hder : HasDerivAt (fun th ↦ Rr * cos th) _ th :=
    (hasDerivAt_id' _).cos.const_mul Rr
  rw [hder.deriv]
  field_simp

/-- Replacing As by −As gives the same interaction energy as replacing th by −th, which is a reflection in the glide plane. -/
theorem sign_reversal_mirrors_interaction_energy (rr As th : ℝ) (hrr : 0 < rr) (hAs : 0 < As) :
    (-As) * sin th / rr = As * sin (-th) / rr := by
  norm_num

end DriftOfOxygenAtomsTowardAn
